import Mathlib

/-!
# Direction equation of gentlest ascent for three coordinates

Gentlest ascent searches an energy surface for saddles with the help of a direction v. Here the position is held fixed, and H is the constant Hessian of the energy in three coordinates, with eigenvalues l1, l2, l3 along orthonormal eigenvectors. The direction equation is ep · dv/dt = −Hv + (vᵀHv)v, where t is the flow parameter and ep a positive dimensionless constant.

The vector w solves ep · dw/dt = −Hw. Its components along the eigenvectors are w1, w2, w3, with positive values c1, c2, c3 at t = 0. Its squared length is n2, and rho is the curvature vᵀHv along the unit vector v = w/√n2. In the linearisation about the first eigenvector, y1 and y2 are the components of v along the first and second eigenvectors.
-/

open Real

namespace DirectionEquationOfGentlestAscentFor

/-- The first component of the normalised vector, w1/√n2, satisfies the direction equation: ep times its derivative with respect to t equals (rho − l1) times the component itself. -/
theorem normalized_solution_first_component_direction_equation (t ep c1 c2 c3 l1 l2 l3 w1 w2 w3 n2 rho : ℝ) (ht : 0 < t) (hep : 0 < ep) (hc1 : 0 < c1)
    (hc2 : 0 < c2) (hc3 : 0 < c3) (ew1 : w1 = c1 * exp ((-l1) * t / ep))
    (ew2 : w2 = c2 * exp ((-l2) * t / ep)) (ew3 : w3 = c3 * exp ((-l3) * t / ep))
    (en2 : n2 = w1 ^ 2 + w2 ^ 2 + w3 ^ 2)
    (erho : rho = (l1 * w1 ^ 2 + l2 * w2 ^ 2 + l3 * w3 ^ 2) / n2) :
    ep * deriv (fun t ↦ c1 * exp ((-l1) * t / ep) / √((c1 * exp ((-l1) * t / ep)) ^ 2 + (c2 * exp ((-l2) * t / ep)) ^ 2 + (c3 * exp ((-l3) * t / ep)) ^ 2)) t = (rho - l1) * w1 / √n2 := by
  subst erho en2 ew3 ew2 ew1
  have hder : HasDerivAt (fun t ↦ c1 * exp ((-l1) * t / ep) / √((c1 * exp ((-l1) * t / ep)) ^ 2 + (c2 * exp ((-l2) * t / ep)) ^ 2 + (c3 * exp ((-l3) * t / ep)) ^ 2)) _ t :=
    ((((hasDerivAt_id' _).const_mul (-l1)).div_const ep).exp.const_mul c1).fun_div ((((((((hasDerivAt_id' _).const_mul (-l1)).div_const ep).exp.const_mul c1).fun_pow 2).fun_add (((((hasDerivAt_id' _).const_mul (-l2)).div_const ep).exp.const_mul c2).fun_pow 2)).fun_add (((((hasDerivAt_id' _).const_mul (-l3)).div_const ep).exp.const_mul c3).fun_pow 2)).sqrt (by positivity)) (by positivity)
  rw [hder.deriv]
  field_simp
  rw [Real.sq_sqrt (by positivity)]
  ring

/-- At the first unit eigenvector, the derivative with respect to y2 of the second component of −Hv + (vᵀHv)v is −(l2 − l1). This is ep times the linear rate for a rotation of v towards the second eigenvector. -/
theorem linearized_rotation_toward_second_eigenvector (l1 l2 l3 : ℝ) :
    deriv (fun y2 ↦ (-l2) * y2 + (l1 * 1 ^ 2 + l2 * y2 ^ 2 + l3 * 0 ^ 2) * y2) 0 = -(l2 - l1) := by
  have hder : HasDerivAt (fun y2 ↦ (-l2) * y2 + (l1 * 1 ^ 2 + l2 * y2 ^ 2 + l3 * 0 ^ 2) * y2) _ 0 :=
    ((hasDerivAt_id' _).const_mul (-l2)).fun_add ((((((hasDerivAt_id' _).fun_pow 2).const_mul l2).const_add (l1 * 1 ^ 2)).add_const (l3 * 0 ^ 2)).fun_mul (hasDerivAt_id' _))
  rw [hder.deriv]
  ring

/-- At the first unit eigenvector, the derivative with respect to y1 of the first component of −Hv + (vᵀHv)v is 2·l1. This is ep times the linear rate for a change in the length of v when the length is not held at one. -/
theorem linearized_length_change_along_first_eigenvector (l1 l2 l3 : ℝ) :
    deriv (fun y1 ↦ (-l1) * y1 + (l1 * y1 ^ 2 + l2 * 0 ^ 2 + l3 * 0 ^ 2) * y1) 1 = 2 * l1 := by
  have hder : HasDerivAt (fun y1 ↦ (-l1) * y1 + (l1 * y1 ^ 2 + l2 * 0 ^ 2 + l3 * 0 ^ 2) * y1) _ 1 :=
    ((hasDerivAt_id' _).const_mul (-l1)).fun_add ((((((hasDerivAt_id' _).fun_pow 2).const_mul l1).add_const (l2 * 0 ^ 2)).add_const (l3 * 0 ^ 2)).fun_mul (hasDerivAt_id' _))
  rw [hder.deriv]
  ring

end DirectionEquationOfGentlestAscentFor
